import Mathlib

/-!
# Charge and capacitance minimum of a space-charge layer of doubly charged vacancies and electrons

A flat space-charge layer in an oxide contains mobile oxygen vacancies of charge +2e and electrons of charge −e, with densities n and 2n in the neutral bulk. Both follow Boltzmann statistics in the mean potential, and the permittivity εε₀ is uniform. The symbol u stands for exp(eφ/kT), where φ is the potential at the oxide surface relative to the bulk.

By Poisson's equation, the squared gate charge per area is 2εε₀kTn · (1/u² + 2u − 3). The differential capacitance, the derivative of this charge with respect to φ, is stationary where u³ − 3u − 1 = 0. Calculated from the potential profile, the same condition reads v³ − 36v − 72 = 0, with v = 6/(u − 1).
-/

open Real

namespace ChargeAndCapacitanceMinimumOfA

/-- The squared gate charge per area, in units of 2εε₀kTn, equals (u − 1)²(2u + 1)/u². -/
theorem squared_charge_factorization (u : ℝ) (hu : 0 < u) :
    1 / u ^ 2 + 2 * u - 3 = (u - 1) ^ 2 * (2 * u + 1) / u ^ 2 := by
  field_simp
  ring

/-- For nonzero surface potential, the cubic v³ − 36v − 72 from the potential profile, taken at v = 6/(u − 1) and multiplied by (u − 1)³, equals −72 times the cubic u³ − 3u − 1. -/
theorem capacitance_stationarity_cubics_proportional (u : ℝ) (hu : 0 < u) (hne : u - 1 ≠ 0) :
    (u - 1) ^ 3 * ((6 / (u - 1)) ^ 3 - 36 * (6 / (u - 1)) - 72) = (-72) * (u ^ 3 - 3 * u - 1) := by
  field_simp
  ring

end ChargeAndCapacitanceMinimumOfA
